import Mathlib

/-!
# Sensitivity of the strong-collision unimolecular rate at a fixed energy

A dilute gas decomposes unimolecularly in a carrier gas, for example SiH₄ → SiH₂ + H₂ in hydrogen. Collisions are strong, each redrawing the molecule's energy from the thermal distribution. There is no reverse reaction, and the activated population is small and steady. The first-order rate constant is then the integral, over energies above threshold, of the effective rate ωk/(ω + k) weighted by the thermal distribution.

In the theorems, w is the collision frequency ω, and kk is the reaction rate k of a molecule at one fixed energy above threshold (the Rice–Ramsperger–Kassel rate). Both are positive. The expression w * kk / (w + kk) is the effective rate at that energy, and log is the natural logarithm. A variable times the derivative with respect to it is the derivative with respect to that variable's logarithm.
-/

open Real

namespace SensitivityOfTheStrongCollisionUnimolecular

/-- At fixed reaction rate k, the logarithmic derivative of the effective rate ωk/(ω + k) with respect to the collision frequency, ∂ ln[ωk/(ω + k)]/∂ ln ω, equals k/(ω + k). -/
theorem effective_rate_log_slope_in_collision_frequency (w kk : ℝ) (hw : 0 < w) (hkk : 0 < kk) :
    w * deriv (fun w ↦ log (w * kk / (w + kk))) w = kk / (w + kk) := by
  have hder : HasDerivAt (fun w ↦ log (w * kk / (w + kk))) _ w :=
    (((hasDerivAt_id' _).mul_const kk).fun_div ((hasDerivAt_id' _).add_const kk) (by positivity)).log (by positivity)
  rw [hder.deriv]
  field_simp
  ring

/-- At fixed collision frequency ω, the logarithmic derivative of the effective rate ωk/(ω + k) with respect to the reaction rate, ∂ ln[ωk/(ω + k)]/∂ ln k, equals 1 − k/(ω + k). -/
theorem effective_rate_log_slope_in_reaction_rate (w kk : ℝ) (hw : 0 < w) (hkk : 0 < kk) :
    kk * deriv (fun kk ↦ log (w * kk / (w + kk))) kk = 1 - kk / (w + kk) := by
  have hder : HasDerivAt (fun kk ↦ log (w * kk / (w + kk))) _ kk :=
    (((hasDerivAt_id' _).const_mul w).fun_div ((hasDerivAt_id' _).const_add w) (by positivity)).log (by positivity)
  rw [hder.deriv]
  field_simp

end SensitivityOfTheStrongCollisionUnimolecular
